import Mathlib

/-!
# Channel density of stripe and closed polygonal MOSFET cells

In a planar-gate vertical MOSFET, congruent cells with one well each tile the active area, and a channel runs along every well edge. Channel density is well-edge length per area. The well width s is the diameter of the largest circle inside a well; a is the uniform gap between neighbouring wells; x = s/a. All lengths are positive.

The theorems take these geometric expressions as given. Stripes have density 2/(s+a). Closed cells, meaning convex polygons whose sides all touch one circle (such as squares or regular hexagons), have density 4s/(s+a)². Rectangular wells of width s and length l have density 2(s+l)/((s+a)(l+a)). The gap fraction, the share of surface outside the wells, is a/(s+a) for stripes and 1 − s²/(s+a)² for closed cells. Layouts are compared at equal s and a, except in the last theorem, where b is the stripe gap.
-/

open Real

namespace ChannelDensityOfStripeAndClosed

/-- At equal well width and gap, the channel density of closed cells divided by that of stripes is 2s/(s+a). -/
theorem closed_to_stripe_density_ratio (s a : ℝ) (hs : 0 < s) (ha : 0 < a) :
    4 * s / (s + a) ^ 2 / (2 / (s + a)) = 2 * s / (s + a) := by
  field_simp
  ring

/-- The closed-cell to stripe density ratio minus one equals (s−a)/(s+a). -/
theorem density_ratio_sub_one (s a : ℝ) (hs : 0 < s) (ha : 0 < a) :
    2 * s / (s + a) - 1 = (s - a) / (s + a) := by
  field_simp
  ring

/-- The closed-cell to stripe density ratio falls short of two by 2a/(s+a). -/
theorem two_sub_density_ratio (s a : ℝ) (hs : 0 < s) (ha : 0 < a) :
    2 - 2 * s / (s + a) = 2 * a / (s + a) := by
  field_simp
  ring

/-- Written as 2x/(1+x) with x = s/a, the closed-cell to stripe density ratio has the derivative 2/(1+x)² with respect to x. -/
theorem deriv_density_ratio_wrt_width_to_gap_ratio (x : ℝ) (hx : 0 < x) :
    deriv (fun x ↦ 2 * x / (1 + x)) x = 2 / (1 + x) ^ 2 := by
  have hder : HasDerivAt (fun x ↦ 2 * x / (1 + x)) _ x :=
    ((hasDerivAt_id' _).const_mul 2).fun_div ((hasDerivAt_id' _).const_add 1) (by positivity)
  rw [hder.deriv]
  ring

/-- The channel density of rectangular wells of length l, divided by that of stripes with the same width and gap, is 1 + (s−a)/(l+a). -/
theorem rectangle_to_stripe_density_ratio (s a l : ℝ) (hs : 0 < s) (ha : 0 < a) (hl : 0 < l) :
    2 * (s + l) / ((s + a) * (l + a)) / (2 / (s + a)) = 1 + (s - a) / (l + a) := by
  field_simp
  ring

/-- At l = s the channel density of rectangular wells equals that of square wells, 4s/(s+a)². -/
theorem rectangle_density_at_equal_sides_eq_square_density (s a : ℝ) (hs : 0 < s) (ha : 0 < a) :
    2 * (s + s) / ((s + a) * (s + a)) = 4 * s / (s + a) ^ 2 := by
  ring

/-- At fixed well width, the derivative of the closed-cell density with respect to the gap a is −8s/(s+a)³. -/
theorem deriv_closed_density_wrt_gap (s a : ℝ) (hs : 0 < s) (ha : 0 < a) :
    deriv (fun a ↦ 4 * s / (s + a) ^ 2) a = (-8) * s / (s + a) ^ 3 := by
  have hder : HasDerivAt (fun a ↦ 4 * s / (s + a) ^ 2) _ a :=
    (hasDerivAt_const _ (4 * s)).fun_div (((hasDerivAt_id' _).const_add s).fun_pow 2) (by positivity)
  rw [hder.deriv]
  field_simp
  ring

/-- At fixed gap, the derivative of the closed-cell density with respect to the well width s is 4(a−s)/(s+a)³. -/
theorem deriv_closed_density_wrt_well_width (s a : ℝ) (hs : 0 < s) (ha : 0 < a) :
    deriv (fun s ↦ 4 * s / (s + a) ^ 2) s = 4 * (a - s) / (s + a) ^ 3 := by
  have hder : HasDerivAt (fun s ↦ 4 * s / (s + a) ^ 2) _ s :=
    ((hasDerivAt_id' _).const_mul 4).fun_div (((hasDerivAt_id' _).add_const a).fun_pow 2) (by positivity)
  rw [hder.deriv]
  field_simp
  ring

/-- When the well width equals the gap a, the closed-cell density is 1/a. -/
theorem closed_density_at_width_eq_gap (a : ℝ) (ha : 0 < a) :
    4 * a / (a + a) ^ 2 = 1 / a := by
  field_simp
  ring

/-- At equal well width and gap, the gap fraction of closed cells is that of stripes multiplied by 1 + s/(s+a). -/
theorem closed_gap_fraction_from_stripe_gap_fraction (s a : ℝ) (hs : 0 < s) (ha : 0 < a) :
    1 - s ^ 2 / (s + a) ^ 2 = a / (s + a) * (1 + s / (s + a)) := by
  field_simp
  ring

/-- The stripe density equals 2(1−g)/s, where g = a/(s+a) is the gap fraction of the stripes. -/
theorem stripe_density_from_gap_fraction (s a : ℝ) (hs : 0 < s) (ha : 0 < a) :
    2 * (1 - a / (s + a)) / s = 2 / (s + a) := by
  field_simp
  ring

/-- Closed cells with well width s and gap √(s(s+b)) − s have the same gap fraction, b/(s+b), as stripes with well width s and gap b. -/
theorem closed_cell_gap_matching_stripe_gap_fraction (s b : ℝ) (hs : 0 < s) (hb : 0 < b) (hne : (s + (√(s * (s + b)) - s)) ^ 2 ≠ 0) :
    1 - s ^ 2 / (s + (√(s * (s + b)) - s)) ^ 2 = b / (s + b) := by
  grind

end ChannelDensityOfStripeAndClosed
